import Mathlib

/-!
# Energy per pair and luminescence edges of an electron–hole liquid

An electron–hole liquid in a semiconductor is at zero temperature and zero pressure. Its bands are isotropic and parabolic, and interactions shift them rigidly. Er is the energy per electron–hole pair in units of the exciton Rydberg energy Rx, measured from a separated electron and hole at rest. The radius of a sphere holding one pair on average is s, in units of the exciton radius. The kinetic energy is Aa/s², exchange and the density-dependent part of correlation together give −Bb/s, and the constant part of correlation is −cc.

In the luminescence spectrum, ex is the free-exciton threshold, and eu and el are the upper and lower edges of the liquid band, all as photon energies. Every recombination emits a phonon of the same energy. The edges then give cc = 1 + (ex − eu)/Rx − 3(eu − el)/(5Rx).
-/

open Real

namespace EnergyPerPairAndLuminescenceEdges

/-- The energy per pair equals Aa times the square of 1/s − Bb/(2Aa), plus the term −Bb²/(4Aa) − cc, which does not depend on s. -/
theorem pair_energy_eq_completed_square (s Aa Bb cc Er : ℝ) (hs : 0 < s) (hAa : 0 < Aa) (hBb : 0 < Bb) (hcc : 0 < cc)
    (eEr : Er = Aa / s ^ 2 - Bb / s - cc) :
    Er = Aa * (1 / s - Bb / (2 * Aa)) ^ 2 - Bb ^ 2 / (4 * Aa) - cc := by
  subst eEr
  field_simp
  ring

/-- The squared partial derivatives of the correlation constant cc, as inferred from the edges, with respect to the three edge energies eu, el and ex add up to 98/(25Rx²). -/
theorem sum_sq_edge_derivatives_of_correlation_constant (ex Rx eu el : ℝ) (hex : 0 < ex) (hRx : 0 < Rx) (heu : 0 < eu) (hel : 0 < el) :
    (deriv (fun eu ↦ 1 + (ex - eu) / Rx - 3 * (eu - el) / (5 * Rx)) eu) ^ 2 + (deriv (fun el ↦ 1 + (ex - eu) / Rx - 3 * (eu - el) / (5 * Rx)) el) ^ 2 + (deriv (fun ex ↦ 1 + (ex - eu) / Rx - 3 * (eu - el) / (5 * Rx)) ex) ^ 2 = 98 / (25 * Rx ^ 2) := by
  have hder1 : HasDerivAt (fun eu ↦ 1 + (ex - eu) / Rx - 3 * (eu - el) / (5 * Rx)) _ eu :=
    ((((hasDerivAt_id' _).const_sub ex).div_const Rx).const_add 1).fun_sub ((((hasDerivAt_id' _).sub_const el).const_mul 3).div_const (5 * Rx))
  have hder2 : HasDerivAt (fun el ↦ 1 + (ex - eu) / Rx - 3 * (eu - el) / (5 * Rx)) _ el :=
    ((((hasDerivAt_id' _).const_sub eu).const_mul 3).div_const (5 * Rx)).const_sub (1 + (ex - eu) / Rx)
  have hder3 : HasDerivAt (fun ex ↦ 1 + (ex - eu) / Rx - 3 * (eu - el) / (5 * Rx)) _ ex :=
    ((((hasDerivAt_id' _).sub_const eu).div_const Rx).const_add 1).sub_const (3 * (eu - el) / (5 * Rx))
  rw [hder1.deriv, hder2.deriv, hder3.deriv]
  ring

end EnergyPerPairAndLuminescenceEdges
